import Mathlib

/-!
# Stored charge in a diode during reverse recovery

An n⁺p diode with a long p-type base carries a steady forward current a. At time zero it is switched, and the circuit holds a reverse current of magnitude b, so that the current is −b, counted positive in the forward direction. This lasts until the excess electron density at the junction edge of the base reaches zero; t is a time after the switch within this storage phase. The base is quasi-neutral and in low injection, and its excess electrons recombine with the constant lifetime tau. The terminal current is taken to be carried entirely by electrons crossing the junction edge of the base. Qt is the magnitude of the charge of all excess electrons in the base at time t, given by tau·((a + b)·exp(−t/tau) − b).
-/

open Real

namespace StoredChargeInADiodeDuring

/-- While the reverse current is held, the expression for the stored charge satisfies the charge balance: its time derivative equals the current −b minus the recombination rate Qt/tau. -/
theorem deriv_stored_charge_eq_neg_reverse_current_sub_recombination (t tau a b Qt : ℝ) (ht : 0 < t) (htau : 0 < tau) (ha : 0 < a) (hb : 0 < b)
    (eQt : Qt = tau * ((a + b) * exp ((-t) / tau) - b)) :
    deriv (fun t ↦ tau * ((a + b) * exp ((-t) / tau) - b)) t = (-b) - Qt / tau := by
  subst eQt
  have hder : HasDerivAt (fun t ↦ tau * ((a + b) * exp ((-t) / tau) - b)) _ t :=
    ((((hasDerivAt_id' _).fun_neg.div_const tau).exp.const_mul (a + b)).sub_const b).const_mul tau
  rw [hder.deriv]
  field_simp
  ring

/-- At the moment of switching, the expression for the stored charge equals the forward current times the lifetime, a·tau. -/
theorem stored_charge_at_switch_eq_forward_current_mul_lifetime (tau a b : ℝ) (htau : 0 < tau) (ha : 0 < a) (hb : 0 < b) :
    tau * ((a + b) * exp ((-0) / tau) - b) = a * tau := by
  simp
  ring

end StoredChargeInADiodeDuring
